import Mathlib

/-!
# Mole balances for partly cracked ammonia in an NH₃–H₂ feed

A GaN crystal is annealed in a flowing mixture of ammonia and hydrogen. Part of the ammonia cracks upstream by NH₃ → ½ N₂ + (3/2) H₂, and the composition is then taken to be frozen. In the theorems, y is the ammonia mole fraction of the feed before cracking, and x is the fraction of that ammonia that cracks. Both are assumed positive. One mole of feed holds y moles of NH₃ and 1 − y moles of H₂. After cracking it holds y(1 − x) moles of NH₃, 1 − y + 3xy/2 moles of H₂ and xy/2 moles of N₂. The theorems are algebraic identities for these amounts, which set the gas composition at the crystal.
-/

open Real

namespace MoleBalancesForPartlyCrackedAmmonia

/-- Per mole of feed, the NH₃ and H₂ present after cracking contain the same amount of hydrogen atoms as the original feed, 3y + 2(1 − y) moles. -/
theorem cracking_conserves_hydrogen_atoms (y x : ℝ) (hy : 0 < y) (hx : 0 < x) :
    3 * y * (1 - x) + 2 * (1 - y + 3 * x * y / 2) = 3 * y + 2 * (1 - y) := by
  ring

/-- The amounts of NH₃, H₂ and N₂ obtained from one mole of feed add up to 1 + xy moles. -/
theorem total_moles_after_cracking (y x : ℝ) (hy : 0 < y) (hx : 0 < x) :
    y * (1 - x) + (1 - y + 3 * x * y / 2) + x * y / 2 = 1 + x * y := by
  ring

end MoleBalancesForPartlyCrackedAmmonia
